import Mathlib

/-!
# Electron occupations in a nanotube with optical-phonon emission

In a metallic carbon nanotube under bias, electrons emit phonons of a single energy ħΩ and reverse direction. Far from the contacts, the occupations keep their shape while their edges descend by an energy G per unit length. The mean distance to emission into an empty state is λ. With emission by left-movers left out, the occupation has a logistic edge.

In the first theorem, t is the energy of a right-moving state measured from the half-filled point of the right-moving edge, and w = Gλ is the energy width of the edge. The second theorem concerns emission by left-movers on this profile. There, t is the energy of the left-mover before emission, measured from the half-filled point of the left-moving edge and divided by Gλ, and p = ħΩ/(Gλ).
-/

open Real

namespace ElectronOccupationsInANanotubeWith

/-- The derivative of the occupation 1/(1 + exp(t/w)) with respect to the energy t is minus the occupation times the empty fraction, divided by the edge width w. -/
theorem deriv_logistic_occupation (w t : ℝ) (hw : 0 < w) :
    deriv (fun t ↦ 1 / (1 + exp (t / w))) t = (-(1 / (1 + exp (t / w)))) * (1 - 1 / (1 + exp (t / w))) / w := by
  have hder : HasDerivAt (fun t ↦ 1 / (1 + exp (t / w))) _ t :=
    (hasDerivAt_const _ 1).fun_div (((hasDerivAt_id' _).div_const w).exp.const_add 1) (by positivity)
  rw [hder.deriv]
  field_simp
  ring

/-- The occupation of the initial left-moving state times the empty fraction of the final right-moving state equals the final state's occupation minus the initial state's, divided by exp(2p) − 1. -/
theorem reverse_emission_product_eq_occupation_difference (p t : ℝ) (hp : 0 < p) (hne : exp (2 * p) - 1 ≠ 0) :
    1 / (1 + exp t) * (1 - 1 / (1 + exp (t - 2 * p))) = (1 / (1 + exp (t - 2 * p)) - 1 / (1 + exp t)) / (exp (2 * p) - 1) := by
  simp only [Real.exp_add, Real.exp_sub, Real.exp_neg]
  field_simp
  ring

end ElectronOccupationsInANanotubeWith
